import Mathlib

/-!
# Momentum and volume balance of a retaining-ring bow wave

A polishing pad turns counterclockwise at angular velocity w and carries a slurry film towards a fixed, non-spinning retaining ring of outer radius r. The pad axis lies at distance d > r from the ring centre. The ring admits a layer of uniform thickness; g is the arriving film thickness minus this admitted thickness. The excess joins a narrow bow wave along the leading edge, with no inflow at its ends. The flow is steady and the density constant.

The angle th is measured counterclockwise at the ring centre, with the pad axis at −π/2; the leading edge is −π/2 < th < π/2. The pad velocity along the ring edge, positive counterclockwise, is ut = w·(r + d·sin th). The wave moves along the edge at velocity b·ut, with constant b, and carries the volume flow g·r·ut.
-/

open Real

namespace MomentumAndVolumeBalanceOfA

/-- The change of the wave's momentum flow with angle, minus the tangential momentum brought in by the arriving excess fluid per unit angle, is divided by r to give the drag force per unit edge length, all per unit density. The result is (2b − 1)·g·ut·w·d·cos th. -/
theorem drag_per_density_from_momentum_balance (r d w g b th ut : ℝ) (hr : 0 < r) (hd : 0 < d) (hw : 0 < w) (hg : 0 < g) (hb : 0 < b)
    (eut : ut = w * (r + d * sin th)) :
    (deriv (fun th ↦ b * g * r * (w * (r + d * sin th)) ^ 2) th - g * r * w * d * cos th * ut) / r = (2 * b - 1) * g * ut * w * d * cos th := by
  subst eut
  have hder : HasDerivAt (fun th ↦ b * g * r * (w * (r + d * sin th)) ^ 2) _ th :=
    (((((hasDerivAt_id' _).sin.const_mul d).const_add r).const_mul w).fun_pow 2).const_mul (b * g * r)
  rw [hder.deriv]
  field_simp
  ring

/-- The magnitudes of the volume flows leaving the two ends of the wave, g·r·w·(d + r) at the end farther from the pad axis and g·r·w·(d − r) at the nearer end, add up to 2·g·r·w·d. -/
theorem sum_of_end_outflows (r d w g : ℝ) (hr : 0 < r) (hd : 0 < d) (hw : 0 < w) (hg : 0 < g) :
    g * r * w * (d + r) + g * r * w * (d - r) = 2 * g * r * w * d := by
  ring

end MomentumAndVolumeBalanceOfA
